import Mathlib

/-!
# Ising model and worm algorithm: bond factors, inflow balance and the four-site ring

Ising spins ±1 on a periodic lattice with z neighbours per site interact with coupling J > 0 at temperature T in zero field. Ks = J/(k_B T), and t stands for tanh Ks. In the bond expansion, a graph has weight t^(number of occupied bonds). The worm algorithm picks one of the z bonds at its head with equal probability and proposes to flip its occupation and move the head across it. Additions are accepted with probability t, removals always; a rejected step repeats the state. mo is the number of occupied bonds at the head. On a four-site ring, the spin correlation at separation r = 0, …, 3 is taken as G(r) = (t^r + t^(4−r))/(1 + t⁴); its sum over r is k_B T times the susceptibility per site. In the theorems, Ks, t, z and mo are positive reals.
-/

open Real

namespace IsingModelAndWormAlgorithmBond

/-- The Boltzmann factor exp(Ks) of a bond between aligned spins equals cosh Ks · (1 + tanh Ks). -/
theorem aligned_bond_factor_eq_cosh_mul_one_add_tanh (Ks : ℝ) (hKs : 0 < Ks) :
    exp Ks = cosh Ks * (1 + tanh Ks) := by
  simp only [Real.sinh_eq, Real.cosh_eq, Real.tanh_eq_sinh_div_cosh]
  field_simp
  ring

/-- The Boltzmann factor exp(−Ks) of a bond between opposite spins equals cosh Ks · (1 − tanh Ks). -/
theorem opposite_bond_factor_eq_cosh_mul_one_sub_tanh (Ks : ℝ) (hKs : 0 < Ks) :
    exp (-Ks) = cosh Ks * (1 - tanh Ks) := by
  simp only [Real.sinh_eq, Real.cosh_eq, Real.tanh_eq_sinh_div_cosh]
  field_simp
  ring

/-- For a worm state with mo > 0 occupied bonds at the head, the three inflow terms, relative to the state's own weight, add up to 1. They are mo·(1/t)·t/z for arrivals across occupied bonds, (z − mo)·t/z for arrivals across empty bonds, and (z − mo)(1 − t)/z for rejected additions. -/
theorem worm_relative_inflows_sum_to_one (z mo t : ℝ) (hz : 0 < z) (hmo : 0 < mo) (ht : 0 < t) :
    (mo * (1 / t) * t + (z - mo) * t + (z - mo) * (1 - t)) / z = 1 := by
  field_simp
  ring

/-- The sum of the correlations on the four-site Ising ring, written as 1 + 2(t + t² + t³)/(1 + t⁴), equals (1 + t)²(1 + t²)/(1 + t⁴). -/
theorem four_site_ring_correlation_sum_factorises (t : ℝ) (ht : 0 < t) :
    1 + 2 * (t + t ^ 2 + t ^ 3) / (1 + t ^ 4) = (1 + t) ^ 2 * (1 + t ^ 2) / (1 + t ^ 4) := by
  field_simp
  ring

end IsingModelAndWormAlgorithmBond
